import Mathlib

/-!
# Three Inspectors Judging Defects: Answer Patterns and Class Offsets

Three inspectors judge the same sites, and each one either flags a site as a defect or calls it clean. A site has a true defect with probability v. Inspector i (i = 1, 2, 3) flags a defective site with probability ai, the detection rate, and a clean site with probability bi, the false-alarm rate. Within each class of sites, defective or clean, the three answers are taken to be independent. P000 to P111 are the probabilities of the eight answer patterns over all sites. Their digits give the answers of inspectors 1, 2 and 3 in this order, with 1 for "defect" and 0 for "clean". M1 is the overall probability that inspector 1 flags a site, the sum of the four pattern probabilities whose first digit is 1.
-/

open Real

namespace ThreeInspectorsJudgingDefectsAnswerPatterns

/-- The probabilities of the eight possible answer patterns of the three inspectors add up to 1. -/
theorem answer_pattern_probabilities_sum_to_one (v a1 a2 a3 b1 b2 b3 P000 P001 P010 P011 P100 P101 P110 P111 : ℝ) (hv : 0 < v)
    (ha1 : 0 < a1) (ha2 : 0 < a2) (ha3 : 0 < a3) (hb1 : 0 < b1) (hb2 : 0 < b2) (hb3 : 0 < b3)
    (eP000 : P000 = v * (1 - a1) * (1 - a2) * (1 - a3) + (1 - v) * (1 - b1) * (1 - b2) * (1 - b3))
    (eP001 : P001 = v * (1 - a1) * (1 - a2) * a3 + (1 - v) * (1 - b1) * (1 - b2) * b3)
    (eP010 : P010 = v * (1 - a1) * a2 * (1 - a3) + (1 - v) * (1 - b1) * b2 * (1 - b3))
    (eP011 : P011 = v * (1 - a1) * a2 * a3 + (1 - v) * (1 - b1) * b2 * b3)
    (eP100 : P100 = v * a1 * (1 - a2) * (1 - a3) + (1 - v) * b1 * (1 - b2) * (1 - b3))
    (eP101 : P101 = v * a1 * (1 - a2) * a3 + (1 - v) * b1 * (1 - b2) * b3)
    (eP110 : P110 = v * a1 * a2 * (1 - a3) + (1 - v) * b1 * b2 * (1 - b3))
    (eP111 : P111 = v * a1 * a2 * a3 + (1 - v) * b1 * b2 * b3) :
    P111 + P110 + P101 + P100 + P011 + P010 + P001 + P000 = 1 := by
  subst eP111 eP110 eP101 eP100 eP011 eP010 eP001 eP000
  ring

/-- The detection rate of inspector 1 minus this inspector's overall flagging probability equals the fraction of clean sites times the difference between detection rate and false-alarm rate. -/
theorem detection_rate_offset_from_mean (v a1 a2 a3 b1 b2 b3 P100 P101 P110 P111 M1 : ℝ) (hv : 0 < v) (ha1 : 0 < a1)
    (ha2 : 0 < a2) (ha3 : 0 < a3) (hb1 : 0 < b1) (hb2 : 0 < b2) (hb3 : 0 < b3)
    (eP100 : P100 = v * a1 * (1 - a2) * (1 - a3) + (1 - v) * b1 * (1 - b2) * (1 - b3))
    (eP101 : P101 = v * a1 * (1 - a2) * a3 + (1 - v) * b1 * (1 - b2) * b3)
    (eP110 : P110 = v * a1 * a2 * (1 - a3) + (1 - v) * b1 * b2 * (1 - b3))
    (eP111 : P111 = v * a1 * a2 * a3 + (1 - v) * b1 * b2 * b3)
    (eM1 : M1 = P111 + P110 + P101 + P100) :
    a1 - M1 = (1 - v) * (a1 - b1) := by
  subst eM1 eP111 eP110 eP101 eP100
  ring

/-- The false-alarm rate of inspector 1 minus this inspector's overall flagging probability equals minus the defect fraction times the difference between detection rate and false-alarm rate. -/
theorem false_alarm_rate_offset_from_mean (v a1 a2 a3 b1 b2 b3 P100 P101 P110 P111 M1 : ℝ) (hv : 0 < v) (ha1 : 0 < a1)
    (ha2 : 0 < a2) (ha3 : 0 < a3) (hb1 : 0 < b1) (hb2 : 0 < b2) (hb3 : 0 < b3)
    (eP100 : P100 = v * a1 * (1 - a2) * (1 - a3) + (1 - v) * b1 * (1 - b2) * (1 - b3))
    (eP101 : P101 = v * a1 * (1 - a2) * a3 + (1 - v) * b1 * (1 - b2) * b3)
    (eP110 : P110 = v * a1 * a2 * (1 - a3) + (1 - v) * b1 * b2 * (1 - b3))
    (eP111 : P111 = v * a1 * a2 * a3 + (1 - v) * b1 * b2 * b3)
    (eM1 : M1 = P111 + P110 + P101 + P100) :
    b1 - M1 = (-v) * (a1 - b1) := by
  subst eM1 eP111 eP110 eP101 eP100
  ring

end ThreeInspectorsJudgingDefectsAnswerPatterns
